import Mathlib

/-!
# A coated metal ridge in a uniform field: boundary value and denominator of the oxide potential

A long half-cylindrical metal ridge of radius ra projects from a flat electrode into a semiconductor. Ridge and electrode are grounded, and an oxide coats the ridge out to the radius rb. Both dielectrics are linear, uniform, isotropic and free of charge. Far from the ridge, the field is normal to the electrode and has magnitude Ez. The ratio ks is the oxide permittivity divided by the semiconductor permittivity, and us = (ra/rb)².

Let r be the distance from the ridge axis and th the angle from the electrode normal. Solving Laplace's equation with continuous potential and normal displacement at r = rb gives the oxide potential

φ = (2·Ez/Ds)·(r − ra²/r)·cos(th),

with the denominator Ds = 1 − us + ks·(1 + us). This expression is taken as given here.
-/

open Real

namespace ACoatedMetalRidgeInA

/-- The expression for the oxide potential is zero on the ridge surface r = ra at every angle th. -/
theorem oxide_potential_vanishes_on_ridge (ks Ez ra rb th : ℝ) (hks : 0 < ks) (hEz : 0 < Ez) (hra : 0 < ra) (hrb : 0 < rb)
    (hne : 1 - (ra / rb) ^ 2 + ks * (1 + (ra / rb) ^ 2) ≠ 0) :
    2 * Ez / (1 - (ra / rb) ^ 2 + ks * (1 + (ra / rb) ^ 2)) * (ra - ra ^ 2 / ra) * cos th = 0 := by
  field_simp
  ring

/-- The denominator Ds of the oxide potential equals 1 + ks + (ks − 1)·us, a linear function of the squared radius ratio us with slope ks − 1. -/
theorem denominator_linear_in_squared_radius_ratio (ks ra rb us Ds : ℝ) (hks : 0 < ks) (hra : 0 < ra) (hrb : 0 < rb)
    (eus : us = (ra / rb) ^ 2) (eDs : Ds = 1 - us + ks * (1 + us)) :
    Ds = 1 + ks + (ks - 1) * us := by
  subst eDs eus
  ring

end ACoatedMetalRidgeInA
